import Mathlib

/-!
# Energy derivatives of the asymptotic momentum and the impact parameter in a classical collision

Two particles collide elastically through a central potential in classical, non-relativistic mechanics. Their relative motion is that of one particle of reduced mass mr > 0, with centre-of-mass energy En > 0 and angular momentum Lz > 0. The potential vanishes at large separation, where the energy is purely kinetic. The asymptotic momentum is Pk = √(2·mr·En), the asymptotic speed is vk = Pk/mr, and the impact parameter is bk = Lz/Pk. The theorems give derivatives of Pk and bk with respect to En, with mr and Lz held fixed. These are calculus steps in deriving the relation between the energy derivative of the scattering angle and the angular-momentum derivative of the collision time delay, and in rewriting that relation in terms of the impact parameter.
-/

open Real

namespace EnergyDerivativesOfTheAsymptoticMomentum

/-- At fixed reduced mass, the derivative of the asymptotic momentum with respect to the energy is the reciprocal of the asymptotic speed, 1/vk. -/
theorem momentum_energy_derivative_eq_inverse_speed (En mr Pk vk : ℝ) (hEn : 0 < En) (hmr : 0 < mr) (ePk : Pk = √(2 * mr * En))
    (evk : vk = Pk / mr) :
    deriv (fun En ↦ √(2 * mr * En)) En = 1 / vk := by
  subst evk ePk
  have hder : HasDerivAt (fun En ↦ √(2 * mr * En)) _ En :=
    ((hasDerivAt_id' _).const_mul (2 * mr)).sqrt (by positivity)
  rw [hder.deriv]
  field_simp

/-- At fixed angular momentum and reduced mass, the derivative of the impact parameter with respect to the energy is −bk/(Pk·vk): minus the impact parameter divided by the product of the asymptotic momentum and speed. -/
theorem impact_parameter_energy_derivative_via_momentum_and_speed (En Lz mr Pk bk vk : ℝ) (hEn : 0 < En) (hLz : 0 < Lz) (hmr : 0 < mr)
    (ePk : Pk = √(2 * mr * En)) (ebk : bk = Lz / Pk) (evk : vk = Pk / mr) :
    deriv (fun En ↦ Lz / √(2 * mr * En)) En = (-bk) / (Pk * vk) := by
  subst evk ebk ePk
  have hder : HasDerivAt (fun En ↦ Lz / √(2 * mr * En)) _ En :=
    (hasDerivAt_const _ Lz).fun_div (((hasDerivAt_id' _).const_mul (2 * mr)).sqrt (by positivity)) (by positivity)
  rw [hder.deriv]
  field_simp
  ring

/-- At fixed angular momentum and reduced mass, the derivative of the impact parameter with respect to the energy is −bk/(2·En): minus the impact parameter divided by twice the energy. -/
theorem impact_parameter_energy_derivative_via_energy (En Lz mr Pk bk : ℝ) (hEn : 0 < En) (hLz : 0 < Lz) (hmr : 0 < mr)
    (ePk : Pk = √(2 * mr * En)) (ebk : bk = Lz / Pk) :
    deriv (fun En ↦ Lz / √(2 * mr * En)) En = (-bk) / (2 * En) := by
  subst ebk ePk
  have hder : HasDerivAt (fun En ↦ Lz / √(2 * mr * En)) _ En :=
    (hasDerivAt_const _ Lz).fun_div (((hasDerivAt_id' _).const_mul (2 * mr)).sqrt (by positivity)) (by positivity)
  rw [hder.deriv]
  field_simp
  rw [Real.sq_sqrt (by positivity)]
  ring

end EnergyDerivativesOfTheAsymptoticMomentum
